import Mathlib

/-!
# Algebraic steps in bounding the density change of free electrons in one dimension

Independent free electrons on a line at zero temperature fill all states up to the Fermi wave number kf, with density kf/π per spin. A real potential, bounded below and vanishing to the right of the origin, perturbs them at fixed chemical potential; x > 0 is the distance from the origin. The density change is an integral of the reflection amplitude R over complex wave numbers kf + iq, q > 0. With s = q/kf, one has |R| ≤ s + √(1 + s²) ≤ 1 + s + s²/2, which bounds the magnitude of the density change by [1 + 1/(2 kf x) + 1/(2 kf x)²]/(2πx). In terms of the dimensionless distance y = 2 kf x, the relative bound is compared with 1/(y − 1), the sum of the geometric series 1/y + 1/y² + … for y > 1.
-/

open Real

namespace AlgebraicStepsInBoundingTheDensity

/-- For s > 0, the square of 1 + s²/2 exceeds 1 + s², the radicand in the bound on the reflection amplitude, by exactly s⁴/4. -/
theorem sq_of_quadratic_majorant_sub_radicand (s : ℝ) (hs : 0 < s) :
    (1 + s ^ 2 / 2) ^ 2 - (1 + s ^ 2) = s ^ 4 / 4 := by
  ring

/-- For positive x and kf, the bound [1 + 1/(2 kf x) + 1/(2 kf x)²]/(2πx) divided by the unperturbed density kf/π equals 1/(2 kf x) + 1/(2 kf x)² + 1/(2 kf x)³. -/
theorem density_change_bound_div_unperturbed_density (x kf : ℝ) (hx : 0 < x) (hkf : 0 < kf) :
    (1 + 1 / (2 * kf * x) + 1 / (2 * kf * x) ^ 2) / (2 * π * x) / (kf / π) = 1 / (2 * kf * x) + 1 / (2 * kf * x) ^ 2 + 1 / (2 * kf * x) ^ 3 := by
  field_simp

/-- For y > 0 with y ≠ 1, subtracting the relative density bound 1/y + 1/y² + 1/y³ from 1/(y − 1) leaves 1/(y³(y − 1)). -/
theorem inv_y_sub_one_minus_relative_bound (y : ℝ) (hy : 0 < y) (hne : y - 1 ≠ 0) (hne1 : y ^ 3 * (y - 1) ≠ 0) :
    1 / (y - 1) - (1 / y + 1 / y ^ 2 + 1 / y ^ 3) = 1 / (y ^ 3 * (y - 1)) := by
  field_simp
  ring

end AlgebraicStepsInBoundingTheDensity
